import Mathlib

/-!
# Crossover temperature with friction: bath elimination and the oscillating path at the barrier top

A coordinate q of mass M, coupled linearly to harmonic oscillators, has the barrier potential V_b+M(−wq²·u²/2+c3·u³/3+c4·u⁴/4+…), where u is the displacement from the top. Thermal paths in imaginary time τ have frequencies ν_n=2πn·k_BT/ħ.

In the first theorem z=|ν_n|, w is an oscillator's frequency, b·q its equilibrium position, and x, y are Fourier components, taken real, of the oscillator and of q.

Eliminating the oscillators gives the action ħ(V_b+M·f)/(k_BT). The quadratic part of the reduced action f has eigenvalues λ_n=ν_n²+|ν_n|·γ̂(|ν_n|)−wq², with γ̂ the Laplace-transformed friction kernel; l1=λ_1 and l2=λ_2. Near the crossover temperature, where l1 vanishes, the path is u=a·cos(ν_1τ)+X0+X2·cos(2ν_1τ), and through order a⁴ the theorems take as given

f = l1·a²/4 − wq²·X0²/2 + l2·X2²/4 + c3·a²(X0/2+X2/4) + 3c4·a⁴/32.

In the last two theorems y=a² and Bq=4c3²/wq²−2c3²/l2+3c4.
-/

open Real

namespace CrossoverTemperatureWithFrictionBathElimination

/-- For z > 0 and w > 0, the kinetic plus potential term of one Fourier mode of a bath oscillator equals a complete square in the shifted component x plus the remainder w²b²z²y²/(z²+w²), which does not contain x. -/
theorem bath_mode_action_complete_square (z w x y b : ℝ) (hz : 0 < z) (hw : 0 < w) :
    z ^ 2 * x ^ 2 + w ^ 2 * (x - b * y) ^ 2 = (z ^ 2 + w ^ 2) * (x - w ^ 2 * b * y / (z ^ 2 + w ^ 2)) ^ 2 + w ^ 2 * b ^ 2 * z ^ 2 * y ^ 2 / (z ^ 2 + w ^ 2) := by
  field_simp
  ring

/-- For l2 > 0, the part of the reduced action that depends on the second-harmonic amplitude X2 has zero derivative with respect to X2 at X2 = −c3·a²/(2·l2). -/
theorem action_stationary_in_second_harmonic (l2 a c3 : ℝ) (hl2 : 0 < l2) :
    deriv (fun X2 ↦ l2 * X2 ^ 2 / 4 + c3 * a ^ 2 * X2 / 4) ((-c3) * a ^ 2 / (2 * l2)) = 0 := by
  have hder : HasDerivAt (fun X2 ↦ l2 * X2 ^ 2 / 4 + c3 * a ^ 2 * X2 / 4) _ ((-c3) * a ^ 2 / (2 * l2)) :=
    ((((hasDerivAt_id' _).fun_pow 2).const_mul l2).div_const 4).fun_add (((hasDerivAt_id' _).const_mul (c3 * a ^ 2)).div_const 4)
  rw [hder.deriv]
  grind

/-- For wq > 0 and l2 > 0, inserting the constant shift X0 = c3·a²/(2·wq²) and the second harmonic X2 = −c3·a²/(2·l2) into the reduced action gives l1·a²/4 + (4c3²/wq² − 2c3²/l2 + 3c4)·a⁴/32. -/
theorem reduced_action_quartic_in_first_harmonic (wq l2 a c3 c4 l1 : ℝ) (hwq : 0 < wq) (hl2 : 0 < l2) :
    l1 * a ^ 2 / 4 - wq ^ 2 * (c3 * a ^ 2 / (2 * wq ^ 2)) ^ 2 / 2 + l2 * ((-c3) * a ^ 2 / (2 * l2)) ^ 2 / 4 + c3 * a ^ 2 * (c3 * a ^ 2 / (2 * wq ^ 2) / 2 + (-c3) * a ^ 2 / (2 * l2) / 4) + 3 * c4 * a ^ 4 / 32 = l1 * a ^ 2 / 4 + a ^ 4 * (4 * c3 ^ 2 / wq ^ 2 - 2 * c3 ^ 2 / l2 + 3 * c4) / 32 := by
  field_simp
  ring

/-- For Bq > 0, the reduced action l1·y/4 + Bq·y²/32 has zero derivative with respect to the squared amplitude y at y = −4·l1/Bq. -/
theorem action_stationary_in_squared_amplitude (Bq l1 : ℝ) (hBq : 0 < Bq) :
    deriv (fun y ↦ l1 * y / 4 + Bq * y ^ 2 / 32) ((-4) * l1 / Bq) = 0 := by
  have hder : HasDerivAt (fun y ↦ l1 * y / 4 + Bq * y ^ 2 / 32) _ ((-4) * l1 / Bq) :=
    (((hasDerivAt_id' _).const_mul l1).div_const 4).fun_add ((((hasDerivAt_id' _).fun_pow 2).const_mul Bq).div_const 32)
  rw [hder.deriv]
  grind

/-- For Bq > 0, the reduced action l1·y/4 + Bq·y²/32 takes the value −l1²/(2·Bq) at y = −4·l1/Bq. -/
theorem reduced_action_at_stationary_squared_amplitude (Bq l1 : ℝ) (hBq : 0 < Bq) :
    l1 * ((-4) * l1 / Bq) / 4 + Bq * ((-4) * l1 / Bq) ^ 2 / 32 = (-l1 ^ 2) / (2 * Bq) := by
  field_simp
  ring

end CrossoverTemperatureWithFrictionBathElimination
